import Mathlib

/-!
# The symmetric Anderson model: damping prefactor and level shift of the spectral function

In the symmetric Anderson model, one orbital with on-site repulsion U is coupled to a flat, infinitely wide, half-filled band. Energies are measured from the Fermi level, and ħ = kB = 1. The hybridisation width Δ is written Dl. At U = 0 the orbital's spectral function is a Lorentzian of half-width Δ, with value ρ₀ = 1/(πΔ) at the Fermi level. The expansion parameter is u = Uρ₀, so π·Dl·u is U. At low frequency and temperature, the second-order damping −ImΣ, where Σ is the self-energy, carries the prefactor πU²ρ₀³.

The susceptibilities are probed by shifting the orbital level. With x the energy and s the level shift, both in units of Δ, the spectral function at U = 0 is 1/(π(1 + (x − s)²)), in units of 1/Δ.
-/

open Real

namespace TheSymmetricAndersonModelDampingPrefactor

/-- For positive u and Δ, the damping prefactor πU²ρ₀³, with U = πΔu and ρ₀ = 1/(πΔ), equals u²/Δ. -/
theorem damping_prefactor_eq_u_sq_div_width (u Dl : ℝ) (hu : 0 < u) (hDl : 0 < Dl) :
    π * (π * Dl * u) ^ 2 / (π * Dl) ^ 3 = u ^ 2 / Dl := by
  field_simp

/-- At an energy x > 0, the derivative of the Lorentzian spectral function 1/(π(1 + (x − s)²)) with respect to the level shift s, taken at s = 0, is 2x/(π(1 + x²)²). -/
theorem lorentzian_deriv_level_shift_at_zero (x : ℝ) (hx : 0 < x) (hne : π * (1 + (x - 0) ^ 2) ≠ 0) :
    deriv (fun s ↦ 1 / (π * (1 + (x - s) ^ 2))) 0 = 2 * x / (π * (1 + x ^ 2) ^ 2) := by
  have hder : HasDerivAt (fun s ↦ 1 / (π * (1 + (x - s) ^ 2))) _ 0 :=
    (hasDerivAt_const _ 1).fun_div (((((hasDerivAt_id' _).const_sub x).fun_pow 2).const_add 1).const_mul π) (by positivity)
  rw [hder.deriv]
  field_simp
  ring

end TheSymmetricAndersonModelDampingPrefactor
